import Mathlib

/-!
# End values of the axis potential in a gate-all-around transistor

A cylindrical semiconductor pillar is surrounded by an oxide and a gate, with source and drain at its ends. The semiconductor holds uniformly distributed ionised acceptors and no mobile charge, the oxide is free of charge and its field is radial, and the potential in the pillar is parabolic in the radius. The potential on the pillar axis, measured from the value it would have far from both ends, is then u·cosh((z − l/2)/k)/cosh(l/(2k)) + v·sinh(z/k)/sinh(l/k). Here z is the axial distance from the source end, l the electrical channel length, k the axial decay length, v the drain voltage relative to the source, and u the axis potential at the source end, measured from the same far-from-ends value.
-/

open Real

namespace EndValuesOfTheAxisPotential

/-- At the source end, z = 0, the expression for the axis potential takes the value u. -/
theorem axis_potential_at_source_end (k v l u : ℝ) (hk : 0 < k) (hv : 0 < v) (hl : 0 < l) (hu : 0 < u) :
    u * cosh ((0 - l / 2) / k) / cosh (l / (2 * k)) + v * sinh (0 / k) / sinh (l / k) = u := by
  simp only [Real.sinh_eq, Real.cosh_eq, Real.tanh_eq_sinh_div_cosh]
  field_simp
  ring

/-- At the drain end, z = l, the expression for the axis potential takes the value u + v, which is the source-end value plus the drain voltage. -/
theorem axis_potential_at_drain_end (k v l u : ℝ) (hk : 0 < k) (hv : 0 < v) (hl : 0 < l) (hu : 0 < u) :
    u * cosh ((l - l / 2) / k) / cosh (l / (2 * k)) + v * sinh (l / k) / sinh (l / k) = u + v := by
  field_simp
  ring

end EndValuesOfTheAxisPotential
